import Mathlib

/-!
# Γ-valley moiré coupling: Gaussian hopping parameters from two layer splittings

Two identical, slightly twisted triangular layers with lattice constant p have equal Γ energies and interlayer hopping t₀ exp(−r²/(2b²)) at in-plane separation r. Its Fourier transform is evaluated only at zero and the six shortest reciprocal vectors, of length G = 4π/(√3p). The local splitting is that of the two-layer matrix without kinetic energy.

X is the splitting at the twist axis, where two orbitals coincide. Y is the splitting at distance L/√3 from there along a shortest moiré reciprocal vector, L being the moiré period. Physically X > Y > 0. With S = X + 2Y, D = X − Y and Λ = ln(3S/D), the model gives b = √(2Λ)/G and t₀ = πS/(3√3Λ). Thus ln(S/Λ) differs from ln t₀ by a constant. The derivatives below enter the first-order uncertainties of b and t₀; log is the natural logarithm.
-/

open Real

namespace ValleyMoirCouplingGaussianHoppingParameters

/-- For a triangular lattice with lattice constant p, the cell area √3p²/2 times the squared length G² of a shortest reciprocal vector equals 8π²/√3, independent of p. -/
theorem cell_area_mul_reciprocal_length_sq (p : ℝ) (hp : 0 < p) :
    √3 * p ^ 2 / 2 * (4 * π / (√3 * p)) ^ 2 = 8 * π ^ 2 / √3 := by
  field_simp
  ring

/-- For positive, unequal splittings, the derivative of Λ = ln(3S/D) with respect to the splitting X at the twist axis, at fixed Y, is −3Y/(SD). -/
theorem deriv_log_splitting_ratio_wrt_axis_splitting (X Y : ℝ) (hX : 0 < X) (hY : 0 < Y) (hne : X - Y ≠ 0) (hne1 : (X + 2 * Y) * (X - Y) ≠ 0) :
    deriv (fun X ↦ log (3 * (X + 2 * Y) / (X - Y))) X = (-3) * Y / ((X + 2 * Y) * (X - Y)) := by
  have hder : HasDerivAt (fun X ↦ log (3 * (X + 2 * Y) / (X - Y))) _ X :=
    ((((hasDerivAt_id' _).add_const (2 * Y)).const_mul 3).fun_div ((hasDerivAt_id' _).sub_const Y) hne).log (by positivity)
  rw [hder.deriv]
  field_simp
  ring

/-- For positive, unequal splittings, the derivative of Λ = ln(3S/D) with respect to the off-axis splitting Y, at fixed X, is 3X/(SD). -/
theorem deriv_log_splitting_ratio_wrt_off_axis_splitting (X Y : ℝ) (hX : 0 < X) (hY : 0 < Y) (hne : X - Y ≠ 0) (hne1 : (X + 2 * Y) * (X - Y) ≠ 0) :
    deriv (fun Y ↦ log (3 * (X + 2 * Y) / (X - Y))) Y = 3 * X / ((X + 2 * Y) * (X - Y)) := by
  have hder : HasDerivAt (fun Y ↦ log (3 * (X + 2 * Y) / (X - Y))) _ Y :=
    (((((hasDerivAt_id' _).const_mul 2).const_add X).const_mul 3).fun_div ((hasDerivAt_id' _).const_sub X) hne).log (by positivity)
  rw [hder.deriv]
  field_simp
  ring

/-- For positive, unequal splittings and Λ ≠ 0, the derivative of ln(S/Λ) with respect to X at fixed Y is 1/S + 3Y/(ΛSD). This is the relative change of the hopping amplitude t₀ ∝ S/Λ per unit change of X. -/
theorem log_deriv_hopping_amplitude_wrt_axis_splitting (X Y : ℝ) (hX : 0 < X) (hY : 0 < Y) (hne : log (3 * (X + 2 * Y) / (X - Y)) ≠ 0)
    (hne1 : X - Y ≠ 0) (hne2 : log (3 * (X + 2 * Y) / (X - Y)) * (X + 2 * Y) * (X - Y) ≠ 0) :
    deriv (fun X ↦ log ((X + 2 * Y) / log (3 * (X + 2 * Y) / (X - Y)))) X = 1 / (X + 2 * Y) + 3 * Y / (log (3 * (X + 2 * Y) / (X - Y)) * (X + 2 * Y) * (X - Y)) := by
  have hder : HasDerivAt (fun X ↦ log ((X + 2 * Y) / log (3 * (X + 2 * Y) / (X - Y)))) _ X :=
    (((hasDerivAt_id' _).add_const (2 * Y)).fun_div (((((hasDerivAt_id' _).add_const (2 * Y)).const_mul 3).fun_div ((hasDerivAt_id' _).sub_const Y) hne1).log (by positivity)) hne).log (by positivity)
  rw [hder.deriv]
  field_simp
  ring

/-- For positive, unequal splittings and Λ ≠ 0, the derivative of ln(S/Λ) with respect to Y at fixed X is 2/S − 3X/(ΛSD). This is the relative change of the hopping amplitude t₀ ∝ S/Λ per unit change of Y. -/
theorem log_deriv_hopping_amplitude_wrt_off_axis_splitting (X Y : ℝ) (hX : 0 < X) (hY : 0 < Y) (hne : log (3 * (X + 2 * Y) / (X - Y)) ≠ 0)
    (hne1 : X - Y ≠ 0) (hne2 : log (3 * (X + 2 * Y) / (X - Y)) * (X + 2 * Y) * (X - Y) ≠ 0) :
    deriv (fun Y ↦ log ((X + 2 * Y) / log (3 * (X + 2 * Y) / (X - Y)))) Y = 2 / (X + 2 * Y) - 3 * X / (log (3 * (X + 2 * Y) / (X - Y)) * (X + 2 * Y) * (X - Y)) := by
  have hder : HasDerivAt (fun Y ↦ log ((X + 2 * Y) / log (3 * (X + 2 * Y) / (X - Y)))) _ Y :=
    ((((hasDerivAt_id' _).const_mul 2).const_add X).fun_div ((((((hasDerivAt_id' _).const_mul 2).const_add X).const_mul 3).fun_div ((hasDerivAt_id' _).const_sub X) hne1).log (by positivity)) hne).log (by positivity)
  rw [hder.deriv]
  field_simp
  ring

end ValleyMoirCouplingGaussianHoppingParameters
